import Mathlib

/-!
# Hydrogen-ion modification of a nitride film: rate equation and a factorization for comparing thickness gains

Hydrogen ions strike a uniform, semi-infinite, initially unmodified nitride film at normal incidence, with fluence Ph (ions per area). An increment dPh irreversibly converts an unmodified site at depth z below the fixed surface with probability sg·exp(−z/L)·dPh. The surface cross section sg and decay length L are constant during an exposure, and converted sites stay in place.

The modified fraction is θ = 1 − exp(−sg·Ph·exp(−z/L)). Its depth integral, the equivalent modified thickness, is L·G(a), with dose a = sg·Ph and G(a) = ∫₀ᵃ (1 − exp(−u))/u du. The thickness after doubling L at fixed sg·L and Ph, minus that after doubling Ph alone, is L·h(a), where h(a) = 2G(a/2) − G(2a). With x = exp(−a/2), one has a·dh/da = 1 − 2x + x⁴. These thickness relations are background and are not proved here.
-/

open Real

namespace HydrogenIonModificationOfANitride

/-- For positive z, L, sg and Ph, the modified fraction θ = 1 − exp(−sg·Ph·exp(−z/L)) satisfies ∂θ/∂Ph = sg·exp(−z/L)·(1 − θ). -/
theorem modified_fraction_satisfies_rate_equation (z L sg Ph : ℝ) (hz : 0 < z) (hL : 0 < L) (hsg : 0 < sg) (hPh : 0 < Ph) :
    deriv (fun Ph ↦ 1 - exp ((-sg) * Ph * exp ((-z) / L))) Ph = sg * exp ((-z) / L) * (1 - (1 - exp ((-sg) * Ph * exp ((-z) / L)))) := by
  have hder : HasDerivAt (fun Ph ↦ 1 - exp ((-sg) * Ph * exp ((-z) / L))) _ Ph :=
    (((hasDerivAt_id' _).const_mul (-sg)).mul_const (exp ((-z) / L))).exp.const_sub 1
  rw [hder.deriv]
  ring

/-- For x > 0, the polynomial 1 − 2x + x⁴, which stands for a·dh/da, factors as (1 − x)(1 − x − x² − x³). -/
theorem thickness_difference_slope_polynomial_factorization (x : ℝ) (hx : 0 < x) :
    1 - 2 * x + x ^ 4 = (1 - x) * (1 - x - x ^ 2 - x ^ 3) := by
  ring

end HydrogenIonModificationOfANitride
